import Mathlib

/-!
# Symplectic Euler and implicit midpoint steps for a vibrating planar rotor

A diatomic molecule such as N₂ is modelled as a classical planar rotor with reduced mass m, bond length r, and a harmonic bond of stiffness ks and rest length rz. With radial momentum pr and conserved angular momentum L, the Hamiltonian is H = pr²/(2m) + U(r), where U(r) = L²/(2mr²) + ks(r − rz)²/2 is the effective potential. Up stands for dU/dr at r.

A symplectic Euler step of duration t takes pr to Pn = pr − t·Up and the rotation angle th to th + tL/(mr²); gc denotes 2L/(mr³). In an implicit midpoint step of duration t, rb is the mean of the old and new bond lengths, so the new length is 2rb − r, and Upb is dU/dr at rb.

The theorems take r, rb, m, ks, rz, t, L, pr and th to be positive.
-/

open Real

namespace SymplecticEulerAndImplicitMidpointSteps

/-- The derivative of the effective potential U with respect to the bond length r is Up = ks(r − rz) − L²/(mr³). -/
theorem effective_potential_derivative (r m ks rz L Up : ℝ) (hr : 0 < r) (hm : 0 < m) (hks : 0 < ks) (hrz : 0 < rz) (hL : 0 < L)
    (eUp : Up = ks * (r - rz) - L ^ 2 / (m * r ^ 3)) :
    deriv (fun r ↦ L ^ 2 / (2 * m * r ^ 2) + ks * (r - rz) ^ 2 / 2) r = Up := by
  subst eUp
  have hder : HasDerivAt (fun r ↦ L ^ 2 / (2 * m * r ^ 2) + ks * (r - rz) ^ 2 / 2) _ r :=
    ((hasDerivAt_const _ (L ^ 2)).fun_div (((hasDerivAt_id' _).fun_pow 2).const_mul (2 * m)) (by positivity)).fun_add (((((hasDerivAt_id' _).sub_const rz).fun_pow 2).const_mul ks).div_const 2)
  rw [hder.deriv]
  field_simp
  ring

/-- The new radial momentum Pn = pr − t·Up satisfies Pn + t·∂H/∂r = pr, with the derivative taken at fixed pr and L. -/
theorem euler_radial_momentum_solves_step_equation (r m ks rz t L pr Up Pn : ℝ) (hr : 0 < r) (hm : 0 < m) (hks : 0 < ks) (hrz : 0 < rz)
    (ht : 0 < t) (hL : 0 < L) (hpr : 0 < pr) (eUp : Up = ks * (r - rz) - L ^ 2 / (m * r ^ 3))
    (ePn : Pn = pr - t * Up) :
    Pn + t * deriv (fun r ↦ pr ^ 2 / (2 * m) + (L ^ 2 / (2 * m * r ^ 2) + ks * (r - rz) ^ 2 / 2)) r = pr := by
  subst ePn eUp
  have hder : HasDerivAt (fun r ↦ pr ^ 2 / (2 * m) + (L ^ 2 / (2 * m * r ^ 2) + ks * (r - rz) ^ 2 / 2)) _ r :=
    (((hasDerivAt_const _ (L ^ 2)).fun_div (((hasDerivAt_id' _).fun_pow 2).const_mul (2 * m)) (by positivity)).fun_add (((((hasDerivAt_id' _).sub_const rz).fun_pow 2).const_mul ks).div_const 2)).const_add (pr ^ 2 / (2 * m))
  rw [hder.deriv]
  field_simp
  ring

/-- The angle after a symplectic Euler step, th + tL/(mr²), has derivative −t·gc with respect to the initial bond length r. -/
theorem euler_angle_derivative_wrt_bond_length (r m t L th gc : ℝ) (hr : 0 < r) (hm : 0 < m) (ht : 0 < t) (hL : 0 < L) (hth : 0 < th)
    (egc : gc = 2 * L / (m * r ^ 3)) :
    deriv (fun r ↦ th + t * L / (m * r ^ 2)) r = (-t) * gc := by
  subst egc
  have hder : HasDerivAt (fun r ↦ th + t * L / (m * r ^ 2)) _ r :=
    ((hasDerivAt_const _ (t * L)).fun_div (((hasDerivAt_id' _).fun_pow 2).const_mul m) (by positivity)).const_add th
  rw [hder.deriv]
  field_simp
  ring

/-- With new bond length R = 2rb − r and new radial momentum P = pr − t·Upb, half the residual R − r − t(pr + P)/(2m) of the midpoint rule's bond-length equation equals rb + t²·Upb/(4m) − r − t·pr/(2m). -/
theorem midpoint_residual_in_terms_of_mean_bond_length (r m ks rz t L pr rb Upb : ℝ) (hr : 0 < r) (hm : 0 < m) (hks : 0 < ks) (hrz : 0 < rz)
    (ht : 0 < t) (hL : 0 < L) (hpr : 0 < pr) (hrb : 0 < rb)
    (eUpb : Upb = ks * (rb - rz) - L ^ 2 / (m * rb ^ 3)) :
    (2 * rb - r - r - t * (pr + (pr - t * Upb)) / (2 * m)) / 2 = rb + t ^ 2 * Upb / (4 * m) - r - t * pr / (2 * m) := by
  subst eUpb
  ring

end SymplecticEulerAndImplicitMidpointSteps
